import Mathlib

/-!
# Shrinkage prediction of a polishing-head offset: weight and mean squared error

A polishing head processes m wafers. Each removal rate is a known process mean plus a head offset (variance SA) plus a wafer error (variance SE). Offset and errors have mean zero. The errors are uncorrelated with the offset and have pairwise correlation r; their average has variance V. The offset is predicted as w times the deviation of the head's mean rate from the process mean, so each wafer has weight w/m. The mean squared error is taken as (1 − w)²·SA + w²·V. In the comments, k = SA/(SA + V) is the optimal weight and M = SA·V/(SA + V) its mean squared error. The factor q multiplies the precision 1/V, the variance SA or the standard deviation √V, as each comment specifies. All variables are positive reals, and the theorems are algebraic identities.
-/

open Real

namespace ShrinkagePredictionOfAPolishingHead

/-- With weight w/m on each of m wafers whose errors have pairwise correlation r, the noise term SE·[(1 − r)·m·(w/m)² + r·w²] equals w² times SE·(1 + (m − 1)·r)/m. -/
theorem noise_term_with_equal_weights (SE w m r : ℝ) (hSE : 0 < SE) (hw : 0 < w) (hm : 0 < m) (hr : 0 < r) :
    SE * ((1 - r) * m * (w / m) ^ 2 + r * w ^ 2) = w ^ 2 * SE * (1 + (m - 1) * r) / m := by
  field_simp
  ring

/-- The mean squared error at weight w equals M plus (SA + V)·(w − k)². -/
theorem mse_eq_optimal_mse_plus_square (SA V w : ℝ) (hSA : 0 < SA) (hV : 0 < V) (hw : 0 < w) :
    (1 - w) ^ 2 * SA + w ^ 2 * V = SA * V / (SA + V) + (SA + V) * (w - SA / (SA + V)) ^ 2 := by
  field_simp
  ring

/-- For uncorrelated wafer errors, where V = SE/m, the mean squared error at the weight m·SA/(m·SA + SE) equals SA·SE/(m·SA + SE). -/
theorem mse_at_optimal_weight_uncorrelated (SA SE m : ℝ) (hSA : 0 < SA) (hSE : 0 < SE) (hm : 0 < m) :
    (1 - m * SA / (m * SA + SE)) ^ 2 * SA + (m * SA / (m * SA + SE)) ^ 2 * SE / m = SA * SE / (m * SA + SE) := by
  field_simp
  ring

/-- The reciprocal of M is the sum of the precision 1/SA of the head population and the precision 1/V of the data. -/
theorem inverse_mse_eq_sum_of_precisions (SA V : ℝ) (hSA : 0 < SA) (hV : 0 < V) :
    1 / (SA * V / (SA + V)) = 1 / SA + 1 / V := by
  field_simp
  ring

/-- Multiplying the data precision 1/V by q at fixed SA multiplies the optimal weight k by q/(1 − k + q·k). -/
theorem weight_ratio_when_data_precision_scaled (SA V q : ℝ) (hSA : 0 < SA) (hV : 0 < V) (hq : 0 < q)
    (hne : 1 - SA / (SA + V) + q * SA / (SA + V) ≠ 0) :
    SA / (SA + V / q) / (SA / (SA + V)) = q / (1 - SA / (SA + V) + q * SA / (SA + V)) := by
  grind

/-- Multiplying the head-offset variance SA by q at fixed V multiplies the optimal weight k by q/(1 − k + q·k). -/
theorem weight_ratio_when_head_variance_scaled (SA V q : ℝ) (hSA : 0 < SA) (hV : 0 < V) (hq : 0 < q)
    (hne : 1 - SA / (SA + V) + q * SA / (SA + V) ≠ 0) :
    q * SA / (q * SA + V) / (SA / (SA + V)) = q / (1 - SA / (SA + V) + q * SA / (SA + V)) := by
  grind

/-- If the standard deviation √V of the mean wafer error is multiplied by q while the old weight k is kept, the mean squared error equals (1 − k + q²·k)·M, with k and M at their original values. -/
theorem mse_with_old_weight_when_scatter_scaled (SA V q : ℝ) (hSA : 0 < SA) (hV : 0 < V) (hq : 0 < q) :
    (1 - SA / (SA + V)) ^ 2 * SA + (SA / (SA + V)) ^ 2 * q ^ 2 * V = (1 - SA / (SA + V) + q ^ 2 * SA / (SA + V)) * SA * V / (SA + V) := by
  field_simp
  ring

end ShrinkagePredictionOfAPolishingHead
